import Mathlib

/-!
# Cycles of a Lu–Kumar wafer line with transit times

Wafers, released at rate r, visit steps 1–4 of a deterministic fluid Lu–Kumar line. Tool A runs steps 1 and 4 (priority), tool B steps 2 (priority) and 3; both loads are below one. Steps 2 and 4, the virtual station, take times p and q per wafer; steps 1 and 3 are fast. Transit takes time w1 (A to B) and w2 (back), totalling w.

A cycle starts with only a backlog x at step 1. Step 2 holds B for time ths, passing Ps wafers; later step 4 finishes the batch Ns, the peak work in process, in time Ns·q > w. The cycle lasts Ts and leaves backlog xs. The cycle-to-cycle multiplier is lams = r·q/(1 − r·p); kk is the allowed peak. The cycle formulas are taken as hypotheses; the theorems are algebraic consequences.
-/

open Real

namespace CyclesOfALuKumarWafer

/-- With Ps = x/(1 − r·p) and ths = p·Ps, the ths/p wafers that step 2 passes at full rate in the time ths equal the initial backlog plus the releases during that time. -/
theorem step2_output_equals_backlog_plus_releases (r p x Ps ths : ℝ) (hr : 0 < r) (hp : 0 < p) (hx : 0 < x) (hne : 1 - r * p ≠ 0)
    (ePs : Ps = x / (1 - r * p)) (eths : ths = p * Ps) :
    x + r * ths = ths / p := by
  subst eths ePs
  field_simp
  ring

/-- The batch Ns = x + r·(ths + w) equals Ps plus the r·w wafers released during one round-trip transit time. -/
theorem batch_eq_step2_batch_plus_transit_releases (r p w x Ps ths Ns : ℝ) (hr : 0 < r) (hp : 0 < p) (hw : 0 < w) (hx : 0 < x)
    (hne : 1 - r * p ≠ 0) (ePs : Ps = x / (1 - r * p)) (eths : ths = p * Ps)
    (eNs : Ns = x + r * (ths + w)) :
    Ns = Ps + r * w := by
  subst eNs eths ePs
  field_simp
  ring

/-- With the new backlog xs = r·q·Ns, the next cycle's peak xs/(1 − r·p) + r·w equals lams·Ns + r·w. -/
theorem next_peak_is_affine_in_current_peak (r p q w x Ps ths Ns lams xs : ℝ) (hr : 0 < r) (hp : 0 < p) (hq : 0 < q) (hw : 0 < w)
    (hx : 0 < x) (hne : 1 - r * p ≠ 0) (ePs : Ps = x / (1 - r * p)) (eths : ths = p * Ps)
    (eNs : Ns = x + r * (ths + w)) (elams : lams = r * q / (1 - r * p))
    (exs : xs = r * q * Ns) :
    xs / (1 - r * p) + r * w = lams * Ns + r * w := by
  subst exs elams eNs eths ePs
  ring

/-- One minus the multiplier equals one minus the virtual station's load r·(p + q), divided by one minus the load r·p of step 2. -/
theorem one_sub_multiplier_via_virtual_station_load (r p q lams : ℝ) (hr : 0 < r) (hp : 0 < p) (hq : 0 < q) (hne : 1 - r * p ≠ 0)
    (elams : lams = r * q / (1 - r * p)) :
    1 - lams = (1 - r * (p + q)) / (1 - r * p) := by
  subst elams
  field_simp
  ring

/-- The amount by which the multiplier plus the load r·q of step 4 exceeds one, multiplied by 1 − r·p, is the negative of the quadratic p·q·r² − (p + 2q)·r + 1 in the release rate. -/
theorem multiplier_plus_step4_load_quadratic_identity (r p q lams : ℝ) (hr : 0 < r) (hp : 0 < p) (hq : 0 < q) (hne : 1 - r * p ≠ 0)
    (elams : lams = r * q / (1 - r * p)) :
    (lams + r * q - 1) * (1 - r * p) = -(p * q * r ^ 2 - (p + 2 * q) * r + 1) := by
  subst elams
  field_simp
  ring

/-- The cycle length Ts = ths + w + Ns·q equals the batch's processing time Ns·(p + q) on the virtual station plus a dead time (1 − r·p)·w that is independent of the batch size. -/
theorem cycle_length_eq_batch_time_plus_dead_time (r p q w x Ps ths Ns Ts : ℝ) (hr : 0 < r) (hp : 0 < p) (hq : 0 < q) (hw : 0 < w)
    (hx : 0 < x) (hne : 1 - r * p ≠ 0) (ePs : Ps = x / (1 - r * p)) (eths : ths = p * Ps)
    (eNs : Ns = x + r * (ths + w)) (eTs : Ts = ths + w + Ns * q) :
    Ts = Ns * (p + q) + (1 - r * p) * w := by
  subst eTs eNs eths ePs
  grind

/-- The time ths with the whole of tool B, plus the fraction r·p of the intervals w2 and w1, adds up to the time step 2 needs for the whole batch, p times x + r·(ths + w1 + w2). -/
theorem step2_busy_time_eq_batch_work (r p w1 w2 x Ps ths : ℝ) (hr : 0 < r) (hp : 0 < p) (hw1 : 0 < w1) (hw2 : 0 < w2)
    (hx : 0 < x) (hne : 1 - r * p ≠ 0) (ePs : Ps = x / (1 - r * p)) (eths : ths = p * Ps) :
    ths + r * p * w2 + r * p * w1 = p * (x + r * (p * (x / (1 - r * p)) + (w1 + w2))) := by
  subst eths ePs
  grind

/-- The cycle length minus the working times of steps 2 and 4, summed over the intervals of the cycle with both counted where they overlap, equals (1 − r·p)·(w1 + w2). -/
theorem cycle_length_sub_busy_times_eq_dead_time (r p q w1 w2 x Ps ths : ℝ) (hr : 0 < r) (hp : 0 < p) (hq : 0 < q) (hw1 : 0 < w1)
    (hw2 : 0 < w2) (hx : 0 < x) (hne : 1 - r * p ≠ 0) (ePs : Ps = x / (1 - r * p))
    (eths : ths = p * Ps) :
    p * (x / (1 - r * p)) + (w1 + w2) + (x + r * (p * (x / (1 - r * p)) + (w1 + w2))) * q - (ths + r * p * w2 + (1 + r * p) * w1 + (x + r * (p * (x / (1 - r * p)) + (w1 + w2))) * q - w1) = (1 - r * p) * (w1 + w2) := by
  subst eths ePs
  ring

/-- Over one cycle the backlog changes by (r − 1/(p + q))·Ts plus a transit term, the dead time (1 − r·p)·w divided by p + q. -/
theorem backlog_change_over_one_cycle (r p q w x Ps ths Ns Ts xs : ℝ) (hr : 0 < r) (hp : 0 < p) (hq : 0 < q) (hw : 0 < w)
    (hx : 0 < x) (hne : 1 - r * p ≠ 0) (ePs : Ps = x / (1 - r * p)) (eths : ths = p * Ps)
    (eNs : Ns = x + r * (ths + w)) (eTs : Ts = ths + w + Ns * q) (exs : xs = r * q * Ns) :
    xs - x = (r - 1 / (p + q)) * Ts + (1 - r * p) * w / (p + q) := by
  subst exs eTs eNs eths ePs
  field_simp
  ring

/-- For lams ≠ 1, the fixed point r·w/(1 − lams) of the map from peak to peak equals r times the dead time (1 − r·p)·w, divided by 1 − r·(p + q). -/
theorem fixed_point_peak_in_terms_of_dead_time (r p q w lams : ℝ) (hr : 0 < r) (hp : 0 < p) (hq : 0 < q) (hw : 0 < w)
    (hne : 1 - r * p ≠ 0) (hne1 : 1 - lams ≠ 0) (hne2 : 1 - r * (p + q) ≠ 0)
    (elams : lams = r * q / (1 - r * p)) :
    r * w / (1 - lams) = r * (1 - r * p) * w / (1 - r * (p + q)) := by
  subst elams
  grind

/-- The quadratic p·w·r² − (kk·(p + q) + w)·r + kk, which sets the limiting release rate for the allowed peak kk, takes the value −q·w/(p + q)² at r = 1/(p + q). -/
theorem allowance_quadratic_at_virtual_station_capacity (p q w kk : ℝ) (hp : 0 < p) (hq : 0 < q) (hw : 0 < w) (hkk : 0 < kk) :
    p * w * (1 / (p + q)) ^ 2 - (kk * (p + q) + w) * (1 / (p + q)) + kk = (-q) * w / (p + q) ^ 2 := by
  field_simp
  ring

end CyclesOfALuKumarWafer
